import Mathlib

/-!
# Crystal growth from an undercooled melt: derivatives of the rates, the velocity and the temperature of fastest growth

A crystal grows into its undercooled melt at temperature T. Atoms attach at the rate w₊ = ν·exp(−E/(kT)), with constant attempt frequency ν and mobility barrier E, and detach at the rate w₋ fixed by detailed balance. Both phases have equal heat capacities, so the entropy of fusion ΔS and enthalpy of fusion ΔH = Tₘ·ΔS per atom are constant. The growth velocity is proportional to w₊ − w₋, hence to φ = exp(−ep·x)·(1 − exp(−s·x)), and peaks at T_max = Tₘ/(1 + (k/ΔS)·ln(1 + ΔH/E)).

In the theorems, Es is E, Ss is ΔS, Tms is the melting temperature Tₘ, and kk is the Boltzmann constant k. The dimensionless quantities are the undercooling x = Tₘ/T − 1, the temperature th = T/Tₘ, the barrier ep = E/(kTₘ) and the entropy of fusion s = ΔS/k = ΔH/(kTₘ).
-/

open Real

namespace CrystalGrowthFromAnUndercooledMelt

/-- The derivative of the reduced growth velocity φ with respect to the undercooling x is exp(−ep·x)·((ep + s)·exp(−s·x) − ep). -/
theorem deriv_reduced_growth_velocity_wrt_undercooling (x ep s : ℝ) (hx : 0 < x) (hep : 0 < ep) (hs : 0 < s) :
    deriv (fun x ↦ exp ((-ep) * x) * (1 - exp ((-s) * x))) x = exp ((-ep) * x) * ((ep + s) * exp ((-s) * x) - ep) := by
  have hder : HasDerivAt (fun x ↦ exp ((-ep) * x) * (1 - exp ((-s) * x))) _ x :=
    ((hasDerivAt_id' _).const_mul (-ep)).exp.fun_mul (((hasDerivAt_id' _).const_mul (-s)).exp.const_sub 1)
  rw [hder.deriv]
  ring

/-- The derivative of the reduced attachment rate w₊/ν = exp(−ep/th) with respect to the reduced temperature th is that rate multiplied by ep/th². -/
theorem deriv_attachment_rate_wrt_reduced_temperature (ep th : ℝ) (hep : 0 < ep) (hth : 0 < th) :
    deriv (fun th ↦ exp ((-ep) / th)) th = ep / th ^ 2 * exp ((-ep) / th) := by
  have hder : HasDerivAt (fun th ↦ exp ((-ep) / th)) _ th :=
    ((hasDerivAt_const _ (-ep)).fun_div (hasDerivAt_id' _) (by positivity)).exp
  rw [hder.deriv]
  ring

/-- The derivative of the reduced detachment rate w₋/ν = exp(s)·exp(−(ep + s)/th) with respect to the reduced temperature th is that rate multiplied by (ep + s)/th². -/
theorem deriv_detachment_rate_wrt_reduced_temperature (ep s th : ℝ) (hep : 0 < ep) (hs : 0 < s) (hth : 0 < th) :
    deriv (fun th ↦ exp s * exp ((-(ep + s)) / th)) th = (ep + s) / th ^ 2 * exp s * exp ((-(ep + s)) / th) := by
  have hder : HasDerivAt (fun th ↦ exp s * exp ((-(ep + s)) / th)) _ th :=
    ((hasDerivAt_const _ (-(ep + s))).fun_div (hasDerivAt_id' _) (by positivity)).exp.const_mul (exp s)
  rw [hder.deriv]
  ring

/-- The linearised reduced growth velocity s·x·exp(−ep·x), which is φ with 1 − exp(−s·x) replaced by s·x, has the derivative s·(1 − ep·x)·exp(−ep·x) with respect to the undercooling x. -/
theorem deriv_linearised_growth_velocity_wrt_undercooling (x ep s : ℝ) (hx : 0 < x) (hep : 0 < ep) (hs : 0 < s) :
    deriv (fun x ↦ s * x * exp ((-ep) * x)) x = s * (1 - ep * x) * exp ((-ep) * x) := by
  have hder : HasDerivAt (fun x ↦ s * x * exp ((-ep) * x)) _ x :=
    ((hasDerivAt_id' _).const_mul s).fun_mul ((hasDerivAt_id' _).const_mul (-ep)).exp
  rw [hder.deriv]
  ring

/-- At fixed melting temperature and entropy of fusion, the derivative of T_max = Tₘ/(1 + (k/ΔS)·ln(1 + ΔH/E)) with respect to the mobility barrier E is k·T_max²/(E·(E + ΔH)), where ΔH = Tₘ·ΔS. -/
theorem deriv_peak_temperature_wrt_barrier (Es Ss Tms kk : ℝ) (hEs : 0 < Es) (hSs : 0 < Ss) (hTms : 0 < Tms) (hkk : 0 < kk)
    (hne : 1 + kk / Ss * log (1 + Ss * Tms / Es) ≠ 0) :
    deriv (fun Es ↦ Tms / (1 + kk / Ss * log (1 + Ss * Tms / Es))) Es = kk * (Tms / (1 + kk / Ss * log (1 + Ss * Tms / Es))) ^ 2 / (Es * (Es + Ss * Tms)) := by
  have hder : HasDerivAt (fun Es ↦ Tms / (1 + kk / Ss * log (1 + Ss * Tms / Es))) _ Es :=
    (hasDerivAt_const _ Tms).fun_div ((((((hasDerivAt_const _ (Ss * Tms)).fun_div (hasDerivAt_id' _) (by positivity)).const_add 1).log (by positivity)).const_mul (kk / Ss)).const_add 1) hne
  rw [hder.deriv]
  field_simp
  ring

end CrystalGrowthFromAnUndercooledMelt
